import Mathlib

/-!
# Relaxation of a cobalt grain and the spheroidal equation

A fixed uniaxial single-domain cobalt grain (anisotropy constant K, volume V, temperature T) relaxes in zero field. Here z is the unit magnetisation's easy-axis component and s = KV/(k_BT) the reduced barrier. Brown's axially symmetric Fokker–Planck equation becomes −[(1−z²)ψ′]′+Uψ = Λψ, with U = s(1−3z²)+s²z²(1−z²). Relaxation times are 2τ_N/Λ, where τ_N ∝ (al+1/al)V/T and al is the Gilbert damping. At high barrier the intrawell time is τ_w ≈ τ_N/(2s−5).

The comparison is with the spheroidal equation, whose potential is m²/(1−z²)±cc²z² (plus: prolate, minus: oblate), with order m, degree n and parameter cc. For large cc, prolate states are oscillator states in ξ = √cc·z with level w = 2(n−m)+1; oblate states involve Laguerre polynomials g(x) of degree nu, with x = 2cc(1−z). Mean values and expansion coefficients are taken as given. All theorem variables are positive reals.
-/

open Real

namespace RelaxationOfACobaltGrainAnd

/-- With aₙ² = (n²−m²)/(4n²−1) and nonzero denominators, the sum aₙ² + aₙ₊₁², which is the mean of z² in an associated Legendre state, equals ½[1 − (4m²−1)/((2n−1)(2n+3))]. -/
theorem legendre_mean_z_squared_closed_form (n m : ℝ) (hn : 0 < n) (hm : 0 < m) (hne : 4 * n ^ 2 - 1 ≠ 0)
    (hne1 : 4 * (n + 1) ^ 2 - 1 ≠ 0) (hne2 : (2 * n - 1) * (2 * n + 3) ≠ 0) :
    (n ^ 2 - m ^ 2) / (4 * n ^ 2 - 1) + ((n + 1) ^ 2 - m ^ 2) / (4 * (n + 1) ^ 2 - 1) = (1 - (4 * m ^ 2 - 1) / ((2 * n - 1) * (2 * n + 3))) / 2 := by
  grind

/-- With the oscillator means ⟨ξ⁴⟩ = 3(w²+1)/8, ⟨ξ²⟩ = w/2 and ⟨ξ d/dξ⟩ = −1/2 inserted, the constant term m(m+1) + ⟨ξ⁴⟩ − w⟨ξ²⟩ + 2(m+1)⟨ξ d/dξ⟩ of the prolate eigenvalue at large cc equals m² − (w²+5)/8. -/
theorem prolate_eigenvalue_constant_term (w m : ℝ) (hw : 0 < w) (hm : 0 < m) :
    m * (m + 1) + 3 * (w ^ 2 + 1) / 8 - w ^ 2 / 2 - (m + 1) = m ^ 2 - (w ^ 2 + 5) / 8 := by
  ring

/-- The contributions to the oblate eigenvalue at large cc, with nu and 2nu+m+1 inserted as the Laguerre coefficients of g in x·dg/dx and in x·g, sum to −cc² + 2cc(2nu+m+1) − 2nu(nu+m+1) − (m+1). -/
theorem oblate_eigenvalue_terms_collected (cc m nu : ℝ) (hcc : 0 < cc) (hm : 0 < m) (hnu : 0 < nu) :
    4 * cc * nu - cc ^ 2 + (2 * cc + m) * (m + 1) + (m + 1) * nu - (nu + m + 1) * (2 * nu + m + 1) = (-cc ^ 2) + 2 * cc * (2 * nu + m + 1) - 2 * nu * (nu + m + 1) - (m + 1) := by
  ring

/-- The grain's potential U equals the constant s² + s, plus the oblate term −(s²+3s)z², plus the quartic term −s²(1−z²)². -/
theorem grain_potential_as_oblate_plus_quartic (z s : ℝ) (hz : 0 < z) (hs : 0 < s) :
    s * (1 - 3 * z ^ 2) + s ^ 2 * z ^ 2 * (1 - z ^ 2) = s ^ 2 + s - (s ^ 2 + 3 * s) * z ^ 2 - s ^ 2 * (1 - z ^ 2) ^ 2 := by
  ring

/-- In powers of z about the equator z = 0, the grain's potential U equals s + (s²−3s)z² − s²z⁴. -/
theorem grain_potential_expanded_about_equator (z s : ℝ) (hz : 0 < z) (hs : 0 < s) :
    s * (1 - 3 * z ^ 2) + s ^ 2 * z ^ 2 * (1 - z ^ 2) = s + (s ^ 2 - 3 * s) * z ^ 2 - s ^ 2 * z ^ 4 := by
  ring

/-- For 2s−5 ≠ 0, one plus the logarithmic slope with respect to s of 1/(2s−5), the high-barrier estimate of τ_w/τ_N, equals −5/(2s−5). -/
theorem one_plus_well_time_log_slope (s : ℝ) (hs : 0 < s) (hne : 2 * s - 5 ≠ 0) :
    1 + s * deriv (fun s ↦ 1 / (2 * s - 5)) s * (2 * s - 5) = (-5) / (2 * s - 5) := by
  have hder : HasDerivAt (fun s ↦ 1 / (2 * s - 5)) _ s :=
    (hasDerivAt_const _ 1).fun_div (((hasDerivAt_id' _).const_mul 2).sub_const 5) hne
  rw [hder.deriv]
  grind

/-- Doubling the Gilbert damping multiplies the factor al + 1/al in τ_N by (1+4al²)/(2(1+al²)). -/
theorem time_factor_for_doubled_damping (al : ℝ) (hal : 0 < al) :
    (2 * al + 1 / (2 * al)) / (al + 1 / al) = (1 + 4 * al ^ 2) / (2 * (1 + al ^ 2)) := by
  field_simp
  ring

end RelaxationOfACobaltGrainAnd
